import Mathlib

/-!
# Floating field ring in the one-dimensional depletion model

A p-type main junction borders a uniformly doped n-type substrate, which contains a p-type ring without contact. In one dimension, a reverse voltage depletes the gap between main junction and ring and a layer of substrate beyond the ring. Main region and ring are equipotentials, the ring has zero net charge, and built-in voltages are neglected.

The width of the gap is s, and u is the depleted width beyond the outer face of the ring. The coefficient k = qN/ε contains the elementary charge q, the donor density N and the permittivity ε of the substrate. P is the punch-through voltage, the applied voltage at which the depleted region reaches the ring. U is the fixed voltage between main region and ring at which the main junction breaks down. For P < U, this happens at the applied voltage (U + P)²/(4P).
-/

open Real

namespace FloatingFieldRingInTheOne

/-- The voltage across the gap, k(us + s²/2), and the voltage across the depleted layer beyond the ring, ku²/2, add up to k(u + s)²/2. -/
theorem gap_drop_add_outer_drop_eq_total_voltage (u s k : ℝ) (hu : 0 < u) (hs : 0 < s) (hk : 0 < k) :
    k * (u * s + s ^ 2 / 2) + k * u ^ 2 / 2 = k * (u + s) ^ 2 / 2 := by
  ring

/-- The derivative of the expression (U + P)²/(4P) for the applied voltage at main-junction breakdown, with respect to the punch-through voltage P at fixed U, is (P² − U²)/(4P²). -/
theorem deriv_main_breakdown_voltage_wrt_punch_through (P U : ℝ) (hP : 0 < P) (hU : 0 < U) :
    deriv (fun P ↦ (U + P) ^ 2 / (4 * P)) P = (P ^ 2 - U ^ 2) / (4 * P ^ 2) := by
  have hder : HasDerivAt (fun P ↦ (U + P) ^ 2 / (4 * P)) _ P :=
    (((hasDerivAt_id' _).const_add U).fun_pow 2).fun_div ((hasDerivAt_id' _).const_mul 4) (by positivity)
  rw [hder.deriv]
  ring

end FloatingFieldRingInTheOne
